import Mathlib

/-!
# Potential barrier for step pull-in of an electrostatic switch

A rigid plate on a linear spring of stiffness k faces a fixed electrode across an initial gap g and is driven by a voltage step V. The field is uniform under the metal area A and zero elsewhere; the permittivity is ε₀. The symbol u is the travel toward the electrode divided by g. In units of kg², the potential energy is U(u) = u²/2 − λu/(1 − u), where λ = ε₀AV²/(2kg³), written lam. Equilibria satisfy λ = u(1 − u)². For 0 < λ < 4/27, U has a maximum, the barrier, at a position between 1/3 and 1, written us. The symbol lams is us(1 − us)², the value of λ for which us is an equilibrium. With λ = lams, Ubar is the barrier height U(us), and Uofs is the potential U(u) at the general position u.
-/

open Real

namespace PotentialBarrierForStepPullIn

/-- For λ = us(1 − us)², with us > 0 and us ≠ 1, the potential at us is Ubar = us²(us − 1/2). -/
theorem barrier_height_in_terms_of_position (us Ubar : ℝ) (hus : 0 < us) (hne : 1 - us ≠ 0)
    (eUbar : Ubar = us ^ 2 / 2 - us * (1 - us) ^ 2 * us / (1 - us)) :
    Ubar = us ^ 2 * (us - 1 / 2) := by
  subst eUbar
  field_simp
  ring

/-- For λ = us(1 − us)², with u and us positive and different from 1, the potential difference U(us) − U(u) equals (us − u)²(u + 2us − 1)/(2(1 − u)). -/
theorem potential_difference_from_barrier_factorises (u us Ubar lams Uofs : ℝ) (hu : 0 < u) (hus : 0 < us) (hne : 1 - us ≠ 0)
    (hne1 : 1 - u ≠ 0) (hne2 : 2 * (1 - u) ≠ 0)
    (eUbar : Ubar = us ^ 2 / 2 - us * (1 - us) ^ 2 * us / (1 - us))
    (elams : lams = us * (1 - us) ^ 2) (eUofs : Uofs = u ^ 2 / 2 - lams * u / (1 - u)) :
    Ubar - Uofs = (us - u) ^ 2 * (u + 2 * us - 1) / (2 * (1 - u)) := by
  subst eUofs elams eUbar
  field_simp
  ring

/-- At a travel of half the gap, the potential is U(1/2) = 1/8 − lam. -/
theorem potential_at_half_gap (lam : ℝ) (hlam : 0 < lam) :
    (1 / 2) ^ 2 / 2 - lam * (1 / 2) / (1 - 1 / 2) = 1 / 8 - lam := by
  ring

end PotentialBarrierForStepPullIn
